import Mathlib

/-!
# Diffusion and drift of hopping atoms in silicon electromigration

In a hot silicon cathode that carries a current, atoms move by independent, thermally activated hops of length a. One hop axis is considered. Without a force, an atom hops forward at the rate gam and backward at the same rate.

For diffusion without a force, some atoms are marked. Their concentration at a position X on the axis is n0 + g·X, so n0 is its value at X = 0 and g its gradient. A lattice plane at X holds a·(n0 + g·X) marked atoms per area, and x is the position midway between two neighbouring planes.

For drift, f is the force component along the forward direction and th is the thermal energy k_B·T. The saddle point lies midway along a hop, so the forward and backward rates are gam·exp(f·a/(2·th)) and gam·exp(−f·a/(2·th)). The mean velocity is a times their difference.
-/

open Real

namespace DiffusionAndDriftOfHoppingAtoms

/-- For a linear concentration profile, the net flux of marked atoms between the planes at x − a/2 and x + a/2 is −gam·a²·g. -/
theorem net_flux_of_marked_atoms_between_planes (x a gam g n0 : ℝ) (hx : 0 < x) (ha : 0 < a) (hgam : 0 < gam) (hg : 0 < g) (hn0 : 0 < n0) :
    gam * a * (n0 + g * (x - a / 2)) - gam * a * (n0 + g * (x + a / 2)) = (-gam) * a ^ 2 * g := by
  ring

/-- The derivative of the mean velocity with respect to the force f, taken at zero force, is gam·a²/th. -/
theorem deriv_drift_velocity_at_zero_force (a gam th : ℝ) (ha : 0 < a) (hgam : 0 < gam) (hth : 0 < th) :
    deriv (fun f ↦ a * gam * (exp (f * a / (2 * th)) - exp ((-f) * a / (2 * th)))) 0 = gam * a ^ 2 / th := by
  have hder : HasDerivAt (fun f ↦ a * gam * (exp (f * a / (2 * th)) - exp ((-f) * a / (2 * th)))) _ 0 :=
    ((((hasDerivAt_id' _).mul_const a).div_const (2 * th)).exp.fun_sub (((hasDerivAt_id' _).fun_neg.mul_const a).div_const (2 * th)).exp).const_mul (a * gam)
  rw [hder.deriv]
  simp
  ring

end DiffusionAndDriftOfHoppingAtoms
